import Mathlib

/-!
# Spin relaxation along a tilted effective field

A spin in a static field along z and a circularly polarised rf field relaxes through a weak random field B with correlation time ta and spectral density j(Ω) = ta/(1+Ω²·ta²). With gyromagnetic ratio γ, the couplings are sz² = γ²⟨Bz²⟩ and sp² = γ²⟨Bx²⟩ = γ²⟨By²⟩. The Larmor and effective-field angular frequencies are wl and we; th is the effective field's tilt from z. The carrier frequency is ω = wl−we·cos(th).

These rates are taken as given. Without rf, the longitudinal rate is R1s = 2sp²·j(wl) and the transverse rate R2s = R1s/2+sz²·ta. The spin component locked along the effective field decays at sz²·sin²(th)·j(we) plus the transverse-field term 2sp²·[w₊·j(ω+we)+w₋·j(ω−we)], where w± = (1±cos(th))²/4. For we ≪ wl this lock rate becomes Rmain = R1s·cos²(th)+sin²(th)·[R1s/2+sz²·j(we)]. Its short form for we·ta ≪ 1 is Rshort = R1s·cos²(th)+R2s·sin²(th).
-/

open Real

namespace SpinRelaxationAlongATiltedEffective

/-- The short form Rshort minus the lock rate Rmain equals sz²·ta·sin²(th) times the factor we²·ta²/(1 + we²·ta²). -/
theorem short_form_minus_lock_rate (th we wl ta sz sp R1s Rmain R2s Rshort : ℝ) (hth : 0 < th) (hwe : 0 < we) (hwl : 0 < wl)
    (hta : 0 < ta) (hsz : 0 < sz) (hsp : 0 < sp)
    (eR1s : R1s = 2 * sp ^ 2 * ta / (1 + wl ^ 2 * ta ^ 2))
    (eRmain : Rmain = R1s * (cos th) ^ 2 + (sin th) ^ 2 * (R1s / 2 + sz ^ 2 * ta / (1 + we ^ 2 * ta ^ 2)))
    (eR2s : R2s = R1s / 2 + sz ^ 2 * ta)
    (eRshort : Rshort = R1s * (cos th) ^ 2 + R2s * (sin th) ^ 2) :
    Rshort - Rmain = sz ^ 2 * ta * (sin th) ^ 2 * we ^ 2 * ta ^ 2 / (1 + we ^ 2 * ta ^ 2) := by
  subst eRshort eR2s eRmain eR1s
  field_simp
  ring

/-- Let Q = (Rmain − R1s·cos²(th))/sin²(th) − R1s/2, with sin(th) and Q nonzero. Then 1/Q is a straight line in we², with intercept 1/(sz²·ta) and slope ta/sz². -/
theorem inverse_reduced_lock_rate_linear_in_effective_frequency_squared (th we wl ta sz sp R1s Rmain : ℝ) (hth : 0 < th) (hwe : 0 < we) (hwl : 0 < wl)
    (hta : 0 < ta) (hsz : 0 < sz) (hsp : 0 < sp)
    (hne : (Rmain - R1s * (cos th) ^ 2) / (sin th) ^ 2 - R1s / 2 ≠ 0)
    (hne1 : (sin th) ^ 2 ≠ 0) (eR1s : R1s = 2 * sp ^ 2 * ta / (1 + wl ^ 2 * ta ^ 2))
    (eRmain : Rmain = R1s * (cos th) ^ 2 + (sin th) ^ 2 * (R1s / 2 + sz ^ 2 * ta / (1 + we ^ 2 * ta ^ 2))) :
    1 / ((Rmain - R1s * (cos th) ^ 2) / (sin th) ^ 2 - R1s / 2) = 1 / (sz ^ 2 * ta) + ta * we ^ 2 / sz ^ 2 := by
  subst eRmain eR1s
  grind

end SpinRelaxationAlongATiltedEffective
